import Mathlib

/-!
# Choosing two pressures to measure a saturating alumina growth law

Alumina grows from trimethylaluminium (TMA) at pressure p and excess water on one kind of site. At coverage t, TMA adsorbs at rate ka·p·(1−t), desorbs at kd·t and reacts at kr·t. The steady growth rate is rm·p/(p+ph), with saturated rate rm and half-saturation pressure ph = (kd+kr)/ka; g2 is its derivative with respect to ph.

Pressures up to pmx (where the coverage is tm, also written tms) are chosen to maximise the information determinant for rm and ph, given independent Gaussian errors of equal variance. For two runs at pressures p1, p2 with coverages t1, t2, this determinant is proportional to [t1·t2·(t2−t1)]². The design pressures are pss = ph·pmx/(2ph+pmx) and pmx. At reduced coverage u = t/tm, the rate's gradient with respect to (rm, ph) is l1 = 4u(1−u) times that at pss plus l2 = u(2u−1) times that at pmx.
-/

open Real

namespace ChoosingTwoPressuresToMeasureA

/-- At the coverage p/(p + (kd+kr)/ka), the adsorption rate equals the sum of the desorption and reaction rates. -/
theorem coverage_satisfies_steady_state_balance (p ka kd kr : ℝ) (hp : 0 < p) (hka : 0 < ka) (hkd : 0 < kd) (hkr : 0 < kr) :
    ka * p * (1 - p / (p + (kd + kr) / ka)) = (kd + kr) * p / (p + (kd + kr) / ka) := by
  field_simp
  ring

/-- At fixed pressure, the derivative of the growth rate with respect to the half-saturation pressure is −rm·p/(p+ph)². -/
theorem deriv_rate_wrt_half_saturation_pressure (p rm ph g2 : ℝ) (hp : 0 < p) (hrm : 0 < rm) (hph : 0 < ph)
    (eg2 : g2 = deriv (fun ph ↦ rm * p / (p + ph)) ph) :
    g2 = (-rm) * p / (p + ph) ^ 2 := by
  subst eg2
  have hder : HasDerivAt (fun ph ↦ rm * p / (p + ph)) _ ph :=
    (hasDerivAt_const _ (rm * p)).fun_div ((hasDerivAt_id' _).const_add p) (by positivity)
  rw [hder.deriv]
  ring

/-- At the pressure ph·t/(1−t), which gives the coverage t, the derivative of the growth rate with respect to the saturated rate equals t. -/
theorem deriv_rate_wrt_saturated_rate_eq_coverage (rm ph t : ℝ) (hrm : 0 < rm) (hph : 0 < ph) (ht : 0 < t)
    (hne : ph * t / (1 - t) + ph ≠ 0) (hne1 : 1 - t ≠ 0) :
    deriv (fun rm ↦ rm * (ph * t / (1 - t)) / (ph * t / (1 - t) + ph)) rm = t := by
  have hder : HasDerivAt (fun rm ↦ rm * (ph * t / (1 - t)) / (ph * t / (1 - t) + ph)) _ rm :=
    ((hasDerivAt_id' _).mul_const (ph * t / (1 - t))).div_const (ph * t / (1 - t) + ph)
  rw [hder.deriv]
  field_simp
  ring

/-- The derivative of the two-run factor t1·t2·(t2−t1) with respect to the coverage t2 is t1·(2·t2−t1). -/
theorem deriv_two_run_factor_wrt_second_coverage (t1 t2 : ℝ) (ht1 : 0 < t1) (ht2 : 0 < t2) :
    deriv (fun t2 ↦ t1 * t2 * (t2 - t1)) t2 = t1 * (2 * t2 - t1) := by
  have hder : HasDerivAt (fun t2 ↦ t1 * t2 * (t2 - t1)) _ t2 :=
    ((hasDerivAt_id' _).const_mul t1).fun_mul ((hasDerivAt_id' _).sub_const t1)
  rw [hder.deriv]
  ring

/-- The factor t1·(tm−t1) equals tm²/4 minus the squared distance of the coverage t1 from half the largest coverage. -/
theorem lower_coverage_factor_completed_square (t1 tm : ℝ) (ht1 : 0 < t1) (htm : 0 < tm) :
    t1 * (tm - t1) = tm ^ 2 / 4 - (t1 - tm / 2) ^ 2 := by
  ring

/-- The pressure that gives half the largest coverage tms = pmx/(pmx+ph) is the lower design pressure pss = ph·pmx/(2ph+pmx). -/
theorem pressure_at_half_largest_coverage (ph pmx pss tms : ℝ) (hph : 0 < ph) (hpmx : 0 < pmx) (hne : 1 - tms / 2 ≠ 0)
    (epss : pss = ph * pmx / (2 * ph + pmx)) (etms : tms = pmx / (pmx + ph)) :
    ph * (tms / 2) / (1 - tms / 2) = pss := by
  subst etms epss
  grind

/-- The growth rate at the lower design pressure pss is half the growth rate at the pressure limit pmx. -/
theorem rate_at_lower_design_pressure_eq_half_rate_at_limit (rm ph pmx pss : ℝ) (hrm : 0 < rm) (hph : 0 < ph) (hpmx : 0 < pmx)
    (epss : pss = ph * pmx / (2 * ph + pmx)) :
    rm * pss / (pss + ph) = rm * pmx / (pmx + ph) / 2 := by
  subst epss
  field_simp
  ring

/-- The lower design pressure satisfies 1/pss = 1/ph + 2/pmx. -/
theorem reciprocal_of_lower_design_pressure (ph pmx pss : ℝ) (hph : 0 < ph) (hpmx : 0 < pmx) (epss : pss = ph * pmx / (2 * ph + pmx)) :
    1 / pss = 1 / ph + 2 / pmx := by
  subst epss
  field_simp
  ring

/-- For error-free growth rates R₁ and R₂ at the pressures p1 and p2, the estimate R₁·R₂·(p2−p1)/(R₁·p2−R₂·p1) equals the saturated rate, provided its denominator is nonzero. -/
theorem two_exact_rates_recover_saturated_rate (p1 p2 rm ph : ℝ) (hp1 : 0 < p1) (hp2 : 0 < p2) (hrm : 0 < rm) (hph : 0 < ph)
    (hne : rm * p1 / (p1 + ph) * p2 - rm * p2 / (p2 + ph) * p1 ≠ 0) :
    rm * p1 / (p1 + ph) * (rm * p2 / (p2 + ph)) * (p2 - p1) / (rm * p1 / (p1 + ph) * p2 - rm * p2 / (p2 + ph) * p1) = rm := by
  grind

/-- For error-free growth rates R₁ and R₂ at the pressures p1 and p2, the estimate p1·p2·(R₂−R₁)/(R₁·p2−R₂·p1) equals the half-saturation pressure, provided its denominator is nonzero. -/
theorem two_exact_rates_recover_half_saturation_pressure (p1 p2 rm ph : ℝ) (hp1 : 0 < p1) (hp2 : 0 < p2) (hrm : 0 < rm) (hph : 0 < ph)
    (hne : rm * p1 / (p1 + ph) * p2 - rm * p2 / (p2 + ph) * p1 ≠ 0) :
    p1 * p2 * (rm * p2 / (p2 + ph) - rm * p1 / (p1 + ph)) / (rm * p1 / (p1 + ph) * p2 - rm * p2 / (p2 + ph) * p1) = ph := by
  grind

/-- One minus the sum of the squares of the gradient weights l1 and l2 equals the polynomial 1 − 17u² + 36u³ − 20u⁴ in the reduced coverage. -/
theorem one_sub_squared_gradient_weights_expanded (u l1 l2 : ℝ) (hu : 0 < u) (el1 : l1 = 4 * u * (1 - u)) (el2 : l2 = u * (2 * u - 1)) :
    1 - l1 ^ 2 - l2 ^ 2 = 1 - 17 * u ^ 2 + 36 * u ^ 3 - 20 * u ^ 4 := by
  subst el2 el1
  ring

/-- One minus the sum of the squares of the gradient weights l1 and l2 factorises as (1−u)(2u−1)²(1+5u). -/
theorem one_sub_squared_gradient_weights_factorised (u l1 l2 : ℝ) (hu : 0 < u) (el1 : l1 = 4 * u * (1 - u)) (el2 : l2 = u * (2 * u - 1)) :
    1 - l1 ^ 2 - l2 ^ 2 = (1 - u) * (2 * u - 1) ^ 2 * (1 + 5 * u) := by
  subst el2 el1
  ring

end ChoosingTwoPressuresToMeasureA
